import Mathlib

/-!
# Polarity dependence of direct tunnelling through a two-layer dielectric

Electrons tunnel through two charge-free planar dielectric layers between metals of equal work function. Layers 1 and 2 have thicknesses T1, T2, static relative permittivities e1, e2, barrier heights p1, p2 (energies), and zero-bias decay constants Q1, Q2 (√(2·mass·barrier height)/ħ). Ut = qV is the elementary charge times the voltage magnitude. Gauss's law gives the layers' potential-energy drops qv₁ = Ut·e2·T1/(e2·T1 + e1·T2) and qv₂ = Ut·e1·T2/(e2·T1 + e1·T2). The coefficients al1 = Q1·T1/p1 and al2 = Q2·T2/p2 are the decreases of the WKB exponent per unit lowering of each barrier. For thick barriers and small drops, ln(J₁₂/J₂₁) ≈ Δ = al2·qv₁ − al1·qv₂, where J₁₂ and J₂₁ are the current-density magnitudes when electrons enter layer 1 or layer 2 first, respectively. Tt is the total thickness, tt a variable thickness of layer 1, and topt its value Tt·√e1/(√e1 + √e2).
-/

open Real

namespace PolarityDependenceOfDirectTunnellingThrough

/-- With the voltage divided between the layers according to Gauss's law, the asymmetry Δ = al2·qv₁ − al1·qv₂ equals Ut/(e1/T1 + e2/T2) times the thickness-independent factor e2·Q2/p2 − e1·Q1/p1. -/
theorem polarity_asymmetry_factorization (T1 T2 Q1 Q2 p1 p2 e1 e2 Ut al1 al2 : ℝ) (hT1 : 0 < T1) (hT2 : 0 < T2) (hQ1 : 0 < Q1)
    (hQ2 : 0 < Q2) (hp1 : 0 < p1) (hp2 : 0 < p2) (he1 : 0 < e1) (he2 : 0 < e2) (hUt : 0 < Ut)
    (eal1 : al1 = Q1 * T1 / p1) (eal2 : al2 = Q2 * T2 / p2) :
    al2 * Ut * e2 * T1 / (e2 * T1 + e1 * T2) - al1 * Ut * e1 * T2 / (e2 * T1 + e1 * T2) = Ut / (e1 / T1 + e2 / T2) * (e2 * Q2 / p2 - e1 * Q1 / p1) := by
  subst eal2 eal1
  field_simp
  ring

/-- At fixed total thickness Tt, the derivatives of e1/tt and e2/(Tt − tt) with respect to the thickness tt of layer 1 are equal and opposite at tt = topt, where the thicknesses of layers 1 and 2 are in the ratio √e1 : √e2. -/
theorem permittivity_over_thickness_derivatives_cancel_at_sqrt_ratio (e1 e2 Tt topt : ℝ) (he1 : 0 < e1) (he2 : 0 < e2) (hTt : 0 < Tt) (hne : Tt - topt ≠ 0)
    (etopt : topt = Tt * √e1 / (√e1 + √e2)) :
    deriv (fun tt ↦ e1 / tt) topt = -deriv (fun tt ↦ e2 / (Tt - tt)) topt := by
  subst etopt
  have hder1 : HasDerivAt (fun tt ↦ e1 / tt) _ (Tt * √e1 / (√e1 + √e2)) :=
    (hasDerivAt_const _ e1).fun_div (hasDerivAt_id' _) (by positivity)
  have hder2 : HasDerivAt (fun tt ↦ e2 / (Tt - tt)) _ (Tt * √e1 / (√e1 + √e2)) :=
    (hasDerivAt_const _ e2).fun_div ((hasDerivAt_id' _).const_sub Tt) (by positivity)
  rw [hder1.deriv, hder2.deriv]
  grind

end PolarityDependenceOfDirectTunnellingThrough
